import Mathlib

/-!
# Hydroxyl coverage of nanotube powder during a static diethylzinc hold

Diethylzinc, initially at concentration c₀, is sealed in a gas volume V with nanotube powder of area A carrying q hydroxyl groups per unit area. Each hydroxyl binds one molecule irreversibly; the released ethane and the walls are inert. The gas is ideal, isothermal and well mixed, with diethylzinc concentration c.

The coverage th is the fraction of hydroxyls reacted, initially zero. The model assumes q·d(th)/dt = k·c·(1 − th), with rate constant k and hold time t, and the balance V·(c₀ − c) = q·A·th. With the nominal exposure a = k·c₀·t/q and the site ratio r = q·A/(c₀·V), the number of sites per molecule charged, these give the rate law d(th)/da = (1 − th)(1 − r·th).

The theorems concern the coverage formula th = (E − 1)/(E − r), where E = exp((1 − r)·a), assuming a nonzero denominator, which excludes r = 1.
-/

open Real

namespace HydroxylCoverageOfNanotubePowderDuring

/-- For positive exposure a and positive site ratio r, the coverage formula satisfies d(th)/da = (1 − th)(1 − r·th) wherever its denominator is nonzero. -/
theorem coverage_formula_satisfies_rate_law (a r th : ℝ) (ha : 0 < a) (hr : 0 < r) (hne : exp ((1 - r) * a) - r ≠ 0)
    (eth : th = (exp ((1 - r) * a) - 1) / (exp ((1 - r) * a) - r)) :
    deriv (fun a ↦ (exp ((1 - r) * a) - 1) / (exp ((1 - r) * a) - r)) a = (1 - th) * (1 - r * th) := by
  subst eth
  have hder : HasDerivAt (fun a ↦ (exp ((1 - r) * a) - 1) / (exp ((1 - r) * a) - r)) _ a :=
    (((hasDerivAt_id' _).const_mul (1 - r)).exp.sub_const 1).fun_div (((hasDerivAt_id' _).const_mul (1 - r)).exp.sub_const r) hne
  rw [hder.deriv]
  field_simp
  ring

/-- For a positive site ratio r ≠ 1, the coverage formula gives zero at exposure a = 0. -/
theorem coverage_zero_at_zero_exposure (r : ℝ) (hr : 0 < r) (hne : exp ((1 - r) * 0) - r ≠ 0) :
    (exp ((1 - r) * 0) - 1) / (exp ((1 - r) * 0) - r) = 0 := by
  norm_num

/-- For positive a and r and a nonzero denominator in the coverage formula, the consumed fraction of the charge, u = r·th, satisfies (1/r)·du/da = (1 − u)(1 − u/r). This has the form of the coverage rate law with exposure r·a and site ratio 1/r. -/
theorem consumed_fraction_obeys_rate_law_with_inverse_site_ratio (a r th : ℝ) (ha : 0 < a) (hr : 0 < r) (hne : exp ((1 - r) * a) - r ≠ 0)
    (eth : th = (exp ((1 - r) * a) - 1) / (exp ((1 - r) * a) - r)) :
    deriv (fun a ↦ r * ((exp ((1 - r) * a) - 1) / (exp ((1 - r) * a) - r))) a / r = (1 - r * th) * (1 - r * th / r) := by
  subst eth
  have hder : HasDerivAt (fun a ↦ r * ((exp ((1 - r) * a) - 1) / (exp ((1 - r) * a) - r))) _ a :=
    ((((hasDerivAt_id' _).const_mul (1 - r)).exp.sub_const 1).fun_div (((hasDerivAt_id' _).const_mul (1 - r)).exp.sub_const r) hne).const_mul r
  rw [hder.deriv]
  field_simp
  ring

/-- At site ratio r = 0, where the gas is not depleted, the coverage formula equals 1 − exp(−a) for every positive exposure a. -/
theorem coverage_at_zero_site_ratio (a : ℝ) (ha : 0 < a) (hne : exp ((1 - 0) * a) - 0 ≠ 0) :
    (exp ((1 - 0) * a) - 1) / (exp ((1 - 0) * a) - 0) = 1 - exp (-a) := by
  simp only [Real.exp_add, Real.exp_sub, Real.exp_neg]
  field_simp
  ring

end HydroxylCoverageOfNanotubePowderDuring
